import Mathlib

/-!
# Photoacid and indicator dye in a resist film

A uniform resist film holds photoacid at total density a and an indicator dye at total density d. At equilibrium each dye binds at most one acid, with effective association constant k, and x is the density of protonated dye. Mass action gives x = k(a − x)(d − x), that is, x² − St·x + a·d = 0 with St = a + d + 1/k. Solved for the total acid, it reads a = x + x/(k(d − x)).

Polymer sites compete for the acid with association constant q: k is the constant for dye binding free acid, divided by 1 + q times the density of vacant sites. That density is b + a if all sites are vacant and b if every acid occupies one.

Exposure to a dose t forms acid at density g(1 − exp(−r·t)), where g is the initial density of acid generator and r the rate constant per dose.
-/

open Real

namespace PhotoacidAndIndicatorDyeInA

/-- The discriminant of the quadratic equation for the protonated dye density equals (a − d)² + 2(a + d)/k + 1/k². -/
theorem discriminant_of_protonated_dye_quadratic (a d k St : ℝ) (ha : 0 < a) (hd : 0 < d) (hk : 0 < k) (eSt : St = a + d + 1 / k) :
    St ^ 2 - 4 * a * d = (a - d) ^ 2 + 2 * (a + d) / k + 1 / k ^ 2 := by
  subst eSt
  ring

/-- At fixed total dye density and association constant, the derivative of the total acid density with respect to the protonated dye density x is 1 + d/(k(d − x)²). -/
theorem deriv_total_acid_wrt_protonated_dye (d k x : ℝ) (hd : 0 < d) (hk : 0 < k) (hx : 0 < x) (hne : k * (d - x) ≠ 0)
    (hne1 : k * (d - x) ^ 2 ≠ 0) :
    deriv (fun x ↦ x + x / (k * (d - x))) x = 1 + d / (k * (d - x) ^ 2) := by
  have hder : HasDerivAt (fun x ↦ x + x / (k * (d - x))) _ x :=
    (hasDerivAt_id' _).fun_add ((hasDerivAt_id' _).fun_div (((hasDerivAt_id' _).const_sub d).const_mul k) hne)
  rw [hder.deriv]
  field_simp
  ring

/-- At zero dose, the derivative of the acid density with respect to dose is g·r, the initial generator density times the rate constant. -/
theorem initial_slope_of_acid_density_with_dose (g r : ℝ) (hg : 0 < g) (hr : 0 < r) :
    deriv (fun t ↦ g * (1 - exp ((-r) * t))) 0 = g * r := by
  have hder : HasDerivAt (fun t ↦ g * (1 - exp ((-r) * t))) _ 0 :=
    (((hasDerivAt_id' _).const_mul (-r)).exp.const_sub 1).const_mul g
  rw [hder.deriv]
  norm_num

/-- When the density of vacant polymer sites is taken as b instead of b + a, the effective association constant of the dye rises by the relative amount q·a/(1 + q·b). -/
theorem relative_rise_of_effective_constant_from_site_occupation (a q b : ℝ) (ha : 0 < a) (hq : 0 < q) (hb : 0 < b) :
    (1 + q * (b + a)) / (1 + q * b) - 1 = q * a / (1 + q * b) := by
  field_simp
  ring

end PhotoacidAndIndicatorDyeInA
